import Mathlib

/-!
# Brownian paths and the Feynman–Kac weight for a harmonic bond

A bond such as CO is modelled by the potential V(x) = M·w²·x²/2, with displacement x, reduced mass M and angular frequency w; hb is ħ. The Feynman–Kac formula averages the weight exp(−∫V ds) over Brownian paths B(s), where s runs from 0 to the projection time tau (an inverse energy). The diffusion constant is Dc = hb²/(2M). For paths starting at the origin, B(s) is Gaussian with variance 2·Dc·s, so B(s)² has variance 2·(2·Dc·s)². With the oscillator length ℓ = √(hb/(M·w)), the scaled projection time is u = hb·w·tau and the scaled starting point is y = x/ℓ. The averaged weight is f(u, y) = exp(−y²·tanh(u)/2)/√(cosh u), and Z is its value at the origin. These variances and the form of f are taken as given; the theorems are algebraic steps and evaluations using them.
-/

open Real

namespace BrownianPathsAndTheFeynmanKac

/-- The expression for the variance of V(B(s)), the squared coefficient (M·w²/2)² times the variance 2·(2·Dc·s)² of B(s)², equals 2·M²·w⁴·Dc²·s². -/
theorem potential_variance_expression (s M w hb Dc : ℝ) (hs : 0 < s) (hM : 0 < M) (hw : 0 < w) (hhb : 0 < hb)
    (eDc : Dc = hb ^ 2 / (2 * M)) :
    (M * w ^ 2 / 2) ^ 2 * 2 * (2 * Dc * s) ^ 2 = 2 * M ^ 2 * w ^ 4 * Dc ^ 2 * s ^ 2 := by
  subst eDc
  ring

/-- At u = 0, the expression f(u, y) equals 1 for every starting point y. -/
theorem averaged_weight_eq_one_at_zero_time (y : ℝ) :
    exp ((-y ^ 2) * tanh 0 / 2) / √(cosh 0) = 1 := by
  norm_num

/-- For u > 0, the expression f(u, y) at y = 0 reduces to Z = 1/√(cosh u). -/
theorem averaged_weight_at_origin (u : ℝ) (hu : 0 < u) :
    exp ((-0 ^ 2) * tanh u / 2) / √(cosh u) = 1 / √(cosh u) := by
  norm_num

/-- The free-diffusion mean square displacement 2·Dc·tau equals ℓ²·u, with ℓ² = hb/(M·w) and u = hb·w·tau. -/
theorem free_mean_square_displacement_in_oscillator_units (M w hb tau Dc : ℝ) (hM : 0 < M) (hw : 0 < w) (hhb : 0 < hb) (htau : 0 < tau)
    (eDc : Dc = hb ^ 2 / (2 * M)) :
    2 * Dc * tau = hb / (M * w) * (hb * w * tau) := by
  subst eDc
  field_simp

end BrownianPathsAndTheFeynmanKac
